import Mathlib

/-!
# Polishing time between two pad conditionings

A sapphire polisher runs on a pad whose removal rate decays exponentially with polishing time. After each run, production stops for a conditioning of fixed length, which restores the pad fully. The decay time is the time in which the rate falls by a factor e.

x is the polishing time between two conditionings divided by the decay time, and a is the conditioning time divided by the decay time. Relative to the rate of the fresh pad, exp(−x) is the removal rate at the end of the run, and (1 − exp(−x))/(x + a) is the mean removal rate over the whole cycle, stop included. The mean rate is greatest when a = exp(x) − 1 − x. Where exp(x) − 1 − x stands in place of a, x is therefore the best polishing time in units of the decay time.
-/

open Real

namespace PolishingTimeBetweenTwoPadConditionings

/-- The derivative of the relative mean removal rate with respect to the scaled polishing time x is exp(−x) · (a − (exp(x) − 1 − x))/(x + a)², for positive x and a. -/
theorem deriv_mean_removal_rate (x a : ℝ) (hx : 0 < x) (ha : 0 < a) :
    deriv (fun x ↦ (1 - exp (-x)) / (x + a)) x = exp (-x) * (a - (exp x - 1 - x)) / (x + a) ^ 2 := by
  have hder : HasDerivAt (fun x ↦ (1 - exp (-x)) / (x + a)) _ x :=
    ((hasDerivAt_id' _).fun_neg.exp.const_sub 1).fun_div ((hasDerivAt_id' _).add_const a) (by positivity)
  rw [hder.deriv]
  simp only [Real.exp_add, Real.exp_sub, Real.exp_neg]
  field_simp
  ring

/-- When a = exp(x) − 1 − x, the mean removal rate of the whole cycle equals the momentary removal rate at the end of the run. -/
theorem mean_rate_eq_final_rate_at_optimum (x : ℝ) (hx : 0 < x) (hne : x + (exp x - 1 - x) ≠ 0) :
    (1 - exp (-x)) / (x + (exp x - 1 - x)) = exp (-x) := by
  simp only [Real.exp_add, Real.exp_sub, Real.exp_neg]
  field_simp
  ring

/-- With a = exp(x) − 1 − x, the ratio a/(x · da/dx), which is the local exponent d ln x/d ln a of the best polishing time, equals 1/x − 1/(exp(x) − 1). -/
theorem local_exponent_of_best_polishing_time (x : ℝ) (hx : 0 < x) (hne : x * deriv (fun x ↦ exp x - 1 - x) x ≠ 0)
    (hne1 : exp x - 1 ≠ 0) :
    (exp x - 1 - x) / (x * deriv (fun x ↦ exp x - 1 - x) x) = 1 / x - 1 / (exp x - 1) := by
  have hder : HasDerivAt (fun x ↦ exp x - 1 - x) _ x :=
    ((hasDerivAt_id' _).exp.sub_const 1).fun_sub (hasDerivAt_id' _)
  rw [hder.deriv]
  field_simp

end PolishingTimeBetweenTwoPadConditionings
